# Exchanging coupling and field in an open Ising chain with a boundary field

An open chain of $n+1$ qubits has $n+1$ transverse-field terms but only $n$ bonds, so exchanging the two kinds of term would leave one unmatched. Here a longitudinal field on the last site, equal to the coupling, supplies the missing term. With sites numbered $0,\dots,n$ and real $J,h$,

$$H(J,h)=J\Big(Z_n+\sum_{j=0}^{n-1}Z_jZ_{j+1}\Big)+h\sum_{j=0}^{n}X_j .$$

One unitary $U$, independent of $J$ and $h$, satisfies $UH(J,h)U^\dagger=H(h,J)$. The two Hamiltonians therefore have the same spectrum, with multiplicities. This is a finite-chain form of Kramers–Wannier duality; it relates strong and weak coupling for this uniform chain with its boundary field, and does not locate a phase transition.

## The unitary and its action on each site

Label basis states by bit strings $s$, with addition modulo 2, and let $e_k$ have its only 1 at site $k$. Set $s_{n+1}=0$ and $b_k(s)=s_k+s_{k+1}$. The operator $B_k$ with diagonal entries $(-1)^{b_k(s)}$ is $Z_kZ_{k+1}$ for $k<n$, and $B_n=Z_n$. Hence $H(J,h)=J\sum_k B_k+h\sum_k X_k$.

Define

$$q(s,t)=\sum_{i+j=n}s_it_j+\sum_{i+j=n+1}s_it_j,\qquad U_{st}=2^{-(n+1)/2}(-1)^{q(s,t)} .$$

The form $q$ is symmetric and bilinear, and $q(e_k,t)=t_{n-k}+t_{n-k+1}=b_{n-k}(t)$. Since $X_k$ flips bit $k$,

$$(UX_k)_{st}=U_{s,t+e_k}=(-1)^{b_{n-k}(s)}U_{st}=(B_{n-k}U)_{st}.$$

Next,

$$(U^2)_{st}=2^{-(n+1)}\sum_r(-1)^{q(s+t,r)} .$$

For $s=t$ this is 1. Otherwise $u=s+t\neq0$, and some $b_k(u)=1$: if all vanished, $b_n(u)=u_n=0$ would give $u_{n-1}=0$, and so on down the chain. Replacing $r$ by $r+e_{n-k}$ permutes the terms and reverses every sign, so the sum is zero. Thus $U^2=1$. As $U$ is real and symmetric, $U^\dagger=U$, and it is unitary.

It follows that $UX_kU^\dagger=B_{n-k}$, and $UB_kU^\dagger=U^2X_{n-k}U^2=X_{n-k}$. Summing over $k$ absorbs the reflection and gives

$$UH(J,h)U^\dagger=J\sum_kX_k+h\sum_kB_k=H(h,J).$$

For one qubit, $U$ is the Hadamard gate and $H=JZ+hX$.

## Applying the duality in a simulation

Because $q(s,t)=\sum_i s_i\,b_{n-i}(t)$, a state-vector code can apply $U$ without storing a dense matrix. It applies CNOTs with control $k+1$ and target $k$, for $k=0,\dots,n-1$ in that order, then reverses the qubit order and applies a Hadamard to every qubit.

In exact diagonalisation, the sorted eigenvalues at $(J,h)$ and $(h,J)$ should agree. Without the boundary $Z_n$ they differ whenever $|J|\ne|h|$, since then $\mathrm{Tr}\,H^2=2^{n+1}(nJ^2+(n+1)h^2)$.

## The chain as matrices on bit strings

In Lean 4 with Mathlib:

```lean
import Mathlib

open Matrix

namespace OpenChainSelfDuality

noncomputable section
```

`Config n` labels the basis of $n+1$ qubits, so `n = 0` is a single site.

```lean
/-- Computational basis labels of a chain of `n + 1` qubits. -/
abbrev Config (n : ℕ) := Fin (n + 1) → ZMod 2
```

Bit 0 has $Z=+1$, and flipping a bit means adding 1.

```lean
/-- The sign `(-1)^a` of a bit `a`. -/
def sgn (a : ZMod 2) : ℂ := if a = 0 then 1 else -1

/-- Pauli `Z` on site `k`: diagonal, with the sign of bit `k`. -/
def pauliZ {n : ℕ} (k : Fin (n + 1)) : Matrix (Config n) (Config n) ℂ :=
  Matrix.diagonal fun s => sgn (s k)

/-- Pauli `X` on site `k`: it flips bit `k`. -/
def pauliX {n : ℕ} (k : Fin (n + 1)) : Matrix (Config n) (Config n) ℂ :=
  Matrix.of fun s t => if s = t + Pi.single k 1 then 1 else 0
```

The Hamiltonian is entered as displayed above: `j.castSucc` and `j.succ` are the two ends of a bond.

```lean
/-- The open Ising chain with coupling `J`, transverse field `h`, and a
longitudinal field `J` on the last site. -/
def hamiltonian (n : ℕ) (J h : ℝ) : Matrix (Config n) (Config n) ℂ :=
  (J : ℂ) • (pauliZ (Fin.last n) + ∑ j : Fin n, pauliZ j.castSucc * pauliZ j.succ)
    + (h : ℂ) • ∑ j : Fin (n + 1), pauliX j
```

The next definitions are $b_k$, $B_k$, $q$, the normalisation and $U$. `dualityU` takes only `n`, one less than the number of qubits, as an argument, which makes its independence of $J$ and $h$ explicit.

```lean
/-- The sum of bit `k` and its right neighbour; at the last site, the bit alone. -/
def bondBit {n : ℕ} (s : Config n) (k : Fin (n + 1)) : ZMod 2 :=
  s k + if h : (k : ℕ) + 1 < n + 1 then s ⟨(k : ℕ) + 1, h⟩ else 0

/-- The diagonal operator whose entries are the signs of the bond parity at `k`. -/
def bondOp {n : ℕ} (k : Fin (n + 1)) : Matrix (Config n) (Config n) ℂ :=
  Matrix.diagonal fun s => sgn (bondBit s k)

/-- The bilinear form on bit strings that couples sites `i`, `j` with
`i + j = n` or `i + j = n + 1`. -/
def pairing {n : ℕ} (s t : Config n) : ZMod 2 :=
  ∑ i : Fin (n + 1), ∑ j : Fin (n + 1),
    ((if (i : ℕ) + (j : ℕ) = n then s i * t j else 0)
      + (if (i : ℕ) + (j : ℕ) = n + 1 then s i * t j else 0))

/-- The common modulus `2^(-(n+1)/2)` of the entries of the duality matrix. -/
def amplitude (n : ℕ) : ℝ := (√2)⁻¹ ^ (n + 1)

/-- The duality matrix, with entries `2^(-(n+1)/2) (-1)^(pairing s t)`. -/
def dualityU (n : ℕ) : Matrix (Config n) (Config n) ℂ :=
  Matrix.of fun s t => (amplitude n : ℂ) * sgn (pairing s t)
```

## Signs, parities and unitarity

These lemmas turn sums of bits into products of signs and give the symmetry and additivity of $q$.

```lean
/-- Signs multiply when bits are added modulo two. -/
theorem sgn_add (a b : ZMod 2) : sgn (a + b) = sgn a * sgn b := by
  have key : ∀ a : ZMod 2, a = 0 ∨ a = 1 := by decide
  have h11 : (1 + 1 : ZMod 2) = 0 := by decide
  have h10 : (1 : ZMod 2) ≠ 0 := by decide
  rcases key a with rfl | rfl
  · simp [sgn]
  · rcases key b with rfl | rfl
    · simp [sgn]
    · rw [h11]
      simp [sgn, h10]

/-- The pairing of bit strings is symmetric. -/
theorem pairing_comm {n : ℕ} (s t : Config n) : pairing s t = pairing t s := by
  unfold pairing
  rw [Finset.sum_comm]
  refine Finset.sum_congr rfl fun i _ => Finset.sum_congr rfl fun j _ => ?_
  rw [add_comm (j : ℕ) (i : ℕ), mul_comm (s j) (t i)]

/-- The pairing is additive in its second bit string. -/
theorem pairing_add {n : ℕ} (s t t' : Config n) :
    pairing s (t + t') = pairing s t + pairing s t' := by
  simp only [pairing, ← Finset.sum_add_distrib]
  refine Finset.sum_congr rfl fun i _ => Finset.sum_congr rfl fun j _ => ?_
  simp only [Pi.add_apply]
  split_ifs <;> ring
```

Here `k.rev` is site $n-k$. The two inner sums each retain one term, except that the second is empty when $k=0$.

```lean
/-- Pairing with a single raised bit at `k` gives the bond parity at the mirror site. -/
theorem pairing_single {n : ℕ} (k : Fin (n + 1)) (t : Config n) :
    pairing (Pi.single k 1) t = bondBit t k.rev := by
  have hk := k.isLt
  have hr : (k.rev : ℕ) = n - (k : ℕ) := by
    rw [Fin.val_rev]; omega
  have e1 : ∑ j : Fin (n + 1), (if (k : ℕ) + (j : ℕ) = n then t j else 0) = t k.rev := by
    rw [Finset.sum_eq_single k.rev]
    · exact if_pos (by omega)
    · intro j _ hj
      exact if_neg fun h => hj (Fin.ext (by omega))
    · intro h
      exact absurd (Finset.mem_univ _) h
  have e2 : ∑ j : Fin (n + 1), (if (k : ℕ) + (j : ℕ) = n + 1 then t j else 0)
      = if h : (k.rev : ℕ) + 1 < n + 1 then t ⟨(k.rev : ℕ) + 1, h⟩ else 0 := by
    by_cases h : (k.rev : ℕ) + 1 < n + 1
    · rw [dif_pos h, Finset.sum_eq_single ⟨(k.rev : ℕ) + 1, h⟩]
      · exact if_pos (show (k : ℕ) + ((k.rev : ℕ) + 1) = n + 1 by omega)
      · intro j _ hj
        exact if_neg fun h' => hj (Fin.ext (show (j : ℕ) = (k.rev : ℕ) + 1 by omega))
      · intro h'
        exact absurd (Finset.mem_univ _) h'
    · rw [dif_neg h]
      refine Finset.sum_eq_zero fun j _ => ?_
      have hj := j.isLt
      exact if_neg (by omega)
  unfold pairing bondBit
  rw [Finset.sum_eq_single k]
  · simp only [Pi.single_eq_same, one_mul, Finset.sum_add_distrib]
    rw [e1, e2]
  · intro i _ hi
    simp [Pi.single_eq_of_ne hi]
  · intro h
    exact absurd (Finset.mem_univ _) h
```

The induction on `d`, the distance from the last site, solves the parities starting from that site. `Equiv.sum_comp` then performs the shift of $r$, and `hs` supplies the sign reversal.

```lean
/-- The signs of the pairing with a fixed string `u` sum to zero unless `u = 0`. -/
theorem sum_sgn_pairing {n : ℕ} (u : Config n) :
    ∑ r : Config n, sgn (pairing u r) = if u = 0 then 2 ^ (n + 1) else 0 := by
  by_cases hu : u = 0
  · subst hu
    simp [pairing, sgn, ZMod.card]
  rw [if_neg hu]
  -- some bond parity is odd: otherwise all bits vanish, starting from the last site
  have hex : ∃ k, bondBit u k ≠ 0 := by
    by_contra hcon
    push Not at hcon
    have key : ∀ d : ℕ, ∀ k : Fin (n + 1), (k : ℕ) + d = n → u k = 0 := by
      intro d
      induction d with
      | zero =>
        intro k hk
        have hk' : ¬ ((k : ℕ) + 1 < n + 1) := by omega
        have h := hcon k
        rw [bondBit, dif_neg hk', add_zero] at h
        exact h
      | succ d ih =>
        intro k hk
        have hk' : (k : ℕ) + 1 < n + 1 := by omega
        have hz : u ⟨(k : ℕ) + 1, hk'⟩ = 0 :=
          ih _ (show (k : ℕ) + 1 + d = n by omega)
        have h := hcon k
        rw [bondBit, dif_pos hk', hz, add_zero] at h
        exact h
    exact hu (funext fun k => key (n - (k : ℕ)) k (by have := k.isLt; omega))
  obtain ⟨k, hk⟩ := hex
  have hs : sgn (pairing u (Pi.single k.rev 1)) = -1 := by
    rw [pairing_comm, pairing_single, Fin.rev_rev]
    exact if_neg hk
  -- flipping the mirror bit in every string only reorders the sum
  have h1 : ∑ r : Config n, sgn (pairing u (r + Pi.single k.rev 1))
      = ∑ r : Config n, sgn (pairing u r) :=
    Equiv.sum_comp (Equiv.addRight (Pi.single k.rev 1 : Config n))
      (fun r => sgn (pairing u r))
  simp only [pairing_add, sgn_add, hs, ← Finset.sum_mul] at h1
  linear_combination (-1 / 2 : ℂ) * h1
```

Hermiticity is checked entry by entry; the product reduces to the preceding sign sum.

```lean
/-- The duality matrix is Hermitian and squares to the identity. -/
theorem dualityU_involution (n : ℕ) :
    (dualityU n)ᴴ = dualityU n ∧ dualityU n * dualityU n = 1 := by
  constructor
  · ext s t
    have hc : star (amplitude n : ℂ) = (amplitude n : ℂ) := Complex.conj_ofReal _
    have hs : ∀ a, star (sgn a) = sgn a := by
      intro a
      unfold sgn
      split_ifs <;> simp
    show star ((amplitude n : ℂ) * sgn (pairing t s)) = (amplitude n : ℂ) * sgn (pairing s t)
    rw [star_mul', hc, hs, pairing_comm t s]
  · have ha : (amplitude n : ℂ) ^ 2 * 2 ^ (n + 1) = 1 := by
      have h : amplitude n ^ 2 * 2 ^ (n + 1) = 1 := by
        unfold amplitude
        rw [← pow_mul, mul_comm (n + 1) 2, pow_mul, inv_pow,
          Real.sq_sqrt (show (0 : ℝ) ≤ 2 by norm_num), ← mul_pow]
        norm_num
      exact_mod_cast h
    ext s t
    have e : ∀ r, dualityU n s r * dualityU n r t
        = (amplitude n : ℂ) ^ 2 * sgn (pairing (s + t) r) := by
      intro r
      show (amplitude n : ℂ) * sgn (pairing s r) * ((amplitude n : ℂ) * sgn (pairing r t)) = _
      rw [pairing_comm (s + t) r, pairing_add, pairing_comm s r, sgn_add]
      ring
    have h2 : ∀ a b : ZMod 2, a + b = 0 ↔ a = b := by decide
    have hst : s + t = 0 ↔ s = t :=
      ⟨fun h => funext fun i => (h2 _ _).1 (congrFun h i),
        fun h => funext fun i => (h2 _ _).2 (congrFun h i)⟩
    rw [Matrix.mul_apply, Finset.sum_congr rfl fun r _ => e r, ← Finset.mul_sum,
      sum_sgn_pairing, Matrix.one_apply]
    by_cases h : s = t
    · rw [if_pos (hst.2 h), if_pos h, ha]
    · rw [if_neg (mt hst.1 h), if_neg h, mul_zero]
```

## From local exchange to equal spectra

Splitting off the last site identifies the Hamiltonian with the sums of $B_k$ and $X_k$.

```lean
/-- The Hamiltonian is `J` times the sum of all bond operators plus `h` times the
sum of all spin flips. -/
theorem hamiltonian_eq (n : ℕ) (J h : ℝ) :
    hamiltonian n J h = (J : ℂ) • ∑ k : Fin (n + 1), bondOp k
      + (h : ℂ) • ∑ k : Fin (n + 1), pauliX k := by
  have hb : ∀ j : Fin n, bondOp j.castSucc = pauliZ j.castSucc * pauliZ j.succ := by
    intro j
    have hj : ((j.castSucc : Fin (n + 1)) : ℕ) + 1 < n + 1 := Nat.succ_lt_succ j.isLt
    unfold bondOp pauliZ
    rw [Matrix.diagonal_mul_diagonal]
    refine congrArg Matrix.diagonal (funext fun s => ?_)
    show sgn (bondBit s j.castSucc) = sgn (s j.castSucc) * sgn (s j.succ)
    rw [← sgn_add, bondBit, dif_pos hj,
      show (⟨((j.castSucc : Fin (n + 1)) : ℕ) + 1, hj⟩ : Fin (n + 1)) = j.succ from rfl]
  have hl : bondOp (Fin.last n) = pauliZ (Fin.last n) := by
    have hn : ¬ (((Fin.last n : Fin (n + 1)) : ℕ) + 1 < n + 1) := by simp
    refine congrArg Matrix.diagonal (funext fun s => ?_)
    show sgn (bondBit s (Fin.last n)) = sgn (s (Fin.last n))
    rw [bondBit, dif_neg hn, add_zero]
  rw [hamiltonian, Fin.sum_univ_castSucc (fun k : Fin (n + 1) => bondOp k), hl,
    Finset.sum_congr rfl fun j _ => hb j, add_comm (pauliZ (Fin.last n))]
```

The intermediate identity `hi` is $UX_k=B_{n-k}U$; the second exchange uses $U^2=1$.

```lean
/-- Conjugation by the duality matrix exchanges the spin flip at each site with the
bond operator at the mirror site. -/
theorem duality_local {n : ℕ} (k : Fin (n + 1)) :
    dualityU n * pauliX k * (dualityU n)ᴴ = bondOp k.rev ∧
      dualityU n * bondOp k * (dualityU n)ᴴ = pauliX k.rev := by
  obtain ⟨hH, hU⟩ := dualityU_involution n
  have hX : ∀ k : Fin (n + 1), dualityU n * pauliX k * dualityU n = bondOp k.rev := by
    intro k
    have hi : dualityU n * pauliX k = bondOp k.rev * dualityU n := by
      ext s t
      rw [bondOp, Matrix.diagonal_mul, Matrix.mul_apply]
      simp only [pauliX, dualityU, Matrix.of_apply, mul_ite, mul_one, mul_zero,
        Finset.sum_ite_eq', Finset.mem_univ, if_true]
      rw [pairing_add, pairing_comm s (Pi.single k 1), pairing_single, sgn_add]
      ring
    rw [hi, mul_assoc, hU, mul_one]
  rw [hH]
  refine ⟨hX k, ?_⟩
  -- the second exchange follows from the first because U squares to one
  have h := hX k.rev
  rw [Fin.rev_rev] at h
  calc dualityU n * bondOp k * dualityU n
      = (dualityU n * dualityU n) * pauliX k.rev * (dualityU n * dualityU n) := by
        rw [← h]; simp only [mul_assoc]
    _ = pauliX k.rev := by rw [hU, one_mul, mul_one]
```

The main theorem states unitarity, the exchange for all real $J,h$, and equality of characteristic polynomials, which encodes the spectrum with multiplicities. `Fin.revPerm` undoes the reflection in the sums, and cyclicity of the characteristic polynomial gives the last part.

```lean
/-- Self-duality of the open chain: one unitary, the same for all `J` and `h`, maps
`H(J,h)` to `H(h,J)`, and the two have the same characteristic polynomial. -/
theorem self_duality (n : ℕ) :
    dualityU n ∈ Matrix.unitaryGroup (Config n) ℂ ∧
      ∀ J h : ℝ, dualityU n * hamiltonian n J h * (dualityU n)ᴴ = hamiltonian n h J ∧
        (hamiltonian n h J).charpoly = (hamiltonian n J h).charpoly := by
  obtain ⟨hH, hU⟩ := dualityU_involution n
  refine ⟨Matrix.mem_unitaryGroup_iff.2 ?_, fun J h => ?_⟩
  · rw [Matrix.star_eq_conjTranspose, hH, hU]
  have hconj : dualityU n * hamiltonian n J h * (dualityU n)ᴴ = hamiltonian n h J := by
    -- reflecting the chain only reorders the sums
    have r1 : ∑ k : Fin (n + 1), pauliX k.rev = ∑ k : Fin (n + 1), pauliX k :=
      Equiv.sum_comp Fin.revPerm (fun k : Fin (n + 1) => pauliX k)
    have r2 : ∑ k : Fin (n + 1), bondOp k.rev = ∑ k : Fin (n + 1), bondOp k :=
      Equiv.sum_comp Fin.revPerm (fun k : Fin (n + 1) => bondOp k)
    simp only [hamiltonian_eq, mul_add, add_mul, Matrix.mul_smul, Matrix.smul_mul,
      Finset.mul_sum, Finset.sum_mul, (duality_local _).1, (duality_local _).2]
    rw [r1, r2, add_comm]
  refine ⟨hconj, ?_⟩
  rw [← hconj, hH, Matrix.charpoly_mul_comm, ← mul_assoc, hU, one_mul]
```

At $J=h$, multiplying the conjugation identity by $U$ on the right shows that $U$ is a symmetry of the Hamiltonian.

```lean
/-- At equal coupling and field the duality matrix commutes with the Hamiltonian. -/
theorem self_dual_point (n : ℕ) (J : ℝ) :
    dualityU n * hamiltonian n J J = hamiltonian n J J * dualityU n := by
  obtain ⟨hH, hU⟩ := dualityU_involution n
  have h := ((self_duality n).2 J J).1
  rw [hH] at h
  calc dualityU n * hamiltonian n J J
      = dualityU n * hamiltonian n J J * dualityU n * dualityU n := by
        rw [mul_assoc _ (dualityU n) (dualityU n), hU, mul_one]
    _ = hamiltonian n J J * dualityU n := by rw [h]

end

end OpenChainSelfDuality
```

```lean
#print axioms OpenChainSelfDuality.self_dual_point
-- 'OpenChainSelfDuality.self_dual_point' depends on axioms: [propext, Classical.choice, Quot.sound]
```
